# With a gap above the occupied levels, a shift larger than their spread makes the static Sternheimer operator positive definite for every occupied orbital

**Q:** The formal statement takes the Hamiltonian to be a diagonal matrix, written in the basis of its own orbitals. A code that solves a Sternheimer equation usually doesn't have that matrix; with it, the response could be written down directly. Hasn't the choice of basis removed the physics?

**A:** It removes the work of finding the orbitals, which the claim isn't about. The claim concerns the signs of eigenvalues, and those don't depend on the basis. A later theorem puts the orbitals back as the columns of a unitary matrix $U$, so that the Hamiltonian becomes $UHU^\dagger$ and need not be diagonal. The restrictions that remain are to a static perturbation, so that no frequency enters the operator, and to a one-particle Hamiltonian with discrete real levels and occupations that are zero or one.

**Q:** Then give me the argument without any Lean. What is being shifted, and why?

**A:** Let $e_m$ be the levels, $H=\mathrm{diag}(e_m)$, and $P$ the projector on the occupied orbitals, so $P$ has 1 on the diagonal for occupied $m$ and 0 otherwise. For an occupied orbital $i$ and a real shift $\alpha$, put
$$S_i = H - e_i + \alpha P .$$
This is diagonal, with entries
$$d_m = \begin{cases} e_m-e_i+\alpha, & m \text{ occupied},\\ e_m-e_i, & m\text{ unoccupied}.\end{cases}$$
For a vector $x$ the quadratic form is $x^\dagger S_i x=\sum_m d_m|x_m|^2$. If every $d_m$ is positive, the form is positive for every $x\neq 0$. Conversely, taking $x$ to be the $m$-th unit vector gives $d_m$ itself, so positive definiteness requires every $d_m>0$.

For unoccupied $m$ that means $e_i<e_m$, which is the gap condition. For occupied $m$ it means $e_i-e_m<\alpha$, which holds if $\alpha$ exceeds the spread of the occupied levels.

Without the shift, $d_i=e_i-e_i=0$: the operator annihilates orbital $i$. Occupied levels below $e_i$ give negative entries as well. The shift lifts all of these and leaves the unoccupied entries alone.

**Q:** And for orbitals that are not unit vectors?

**A:** Let $U$ be unitary, with the orbitals as columns. Since $UU^\dagger=1$,
$$UHU^\dagger-e_i+\alpha\,UPU^\dagger=US_iU^\dagger .$$
For $y\neq0$ put $x=U^\dagger y$. Then $Ux=y$, so $x\neq0$, and $y^\dagger US_iU^\dagger y=x^\dagger S_ix>0$.

**Q:** I also care about the solution. If I add $\alpha P$ to the operator, why do I still get the right response?

**A:** Because the right-hand side has no occupied part. For a perturbation $V$, the equation is
$$S_i x=-(1-P)V\psi_i ,$$
where $\psi_i$ is the $i$-th unit vector, so $(V\psi_i)_m=V_{mi}$. For occupied $m$ it reads $(e_m-e_i+\alpha)x_m=0$, and the bracket is positive, so $x_m=0$. For unoccupied $m$ it reads $(e_m-e_i)x_m=-V_{mi}$, so
$$x_m=\frac{V_{mi}}{e_i-e_m}.$$
The shift has disappeared from the answer.

**Q:** Good. Now show me that the Lean objects are these objects.

**A:** The type `n` labels the orbitals, and `e : n → ℝ` gives their levels. Degenerate levels are allowed within the occupied set and within the unoccupied set.

```lean
import Mathlib

open Matrix
open scoped ComplexOrder

namespace SternheimerShift

noncomputable section

variable {n : Type*} [DecidableEq n]

/-- The Hamiltonian in the basis of its own orbitals, with real levels `e m`. -/
def hamiltonian (e : n → ℝ) : Matrix n n ℂ :=
  diagonal fun m => (e m : ℂ)
```

The occupied set is `occ`, a finite set of labels. The projector has only the entries 0 and 1, so fractional occupations, as in a smeared metal, don't fit this model.

```lean
/-- The projector on the occupied orbitals. -/
def occProj (occ : Finset n) : Matrix n n ℂ :=
  diagonal fun m => if m ∈ occ then 1 else 0
```

The next definition is $S_i$ term by term. The number $e_i$ multiplies the identity matrix, and `α` is a real number in the same energy unit as the levels.

```lean
/-- The shifted Sternheimer operator `H - e i + α P`. -/
def sternheimer (e : n → ℝ) (occ : Finset n) (α : ℝ) (i : n) : Matrix n n ℂ :=
  hamiltonian e - (e i : ℂ) • (1 : Matrix n n ℂ) + (α : ℂ) • occProj occ
```

The last definition is the sum-over-states formula.

```lean
/-- The sum-over-states first-order change of orbital `i` under a perturbation `V`, with
components on unoccupied orbitals only. Its domain is `e i ≠ e m` for all unoccupied `m`. -/
def firstOrder (e : n → ℝ) (occ : Finset n) (V : Matrix n n ℂ) (i : n) : n → ℂ :=
  fun m => if m ∈ occ then 0 else V m i / ((e i : ℂ) - (e m : ℂ))
```

**Q:** That formula is simply declared to be the first-order change. Where does it come from?

**A:** From ordinary perturbation theory, which is an input here: no theorem below differentiates a perturbed orbital. The formula keeps only the components on unoccupied orbitals. For a Hermitian $V$, mixing among occupied orbitals leaves the projector on the occupied space unchanged to first order, so this is the part that matters for the density of a fully occupied set.

**Q:** Next, the diagonal form. You wrote it down by inspection; what does Lean do?

**A:** It compares the two matrices entry by entry. Off the diagonal, all three terms of the operator vanish. On the diagonal, the proof separates occupied from unoccupied labels and simplifies.

```lean
/-- The Sternheimer operator is diagonal in the orbital basis: its entries are `e m - e i`,
raised by `α` on the occupied orbitals. -/
theorem sternheimer_eq_diagonal (e : n → ℝ) (occ : Finset n) (α : ℝ) (i : n) :
    sternheimer e occ α i =
      diagonal fun m => ((e m - e i + if m ∈ occ then α else 0 : ℝ) : ℂ) := by
  ext a b
  by_cases h : a = b
  · subst h
    by_cases ha : a ∈ occ <;> simp [sternheimer, hamiltonian, occProj, ha]
  · simp [sternheimer, hamiltonian, occProj, h]
```

The expression `e m - e i + if m ∈ occ then α else 0` is the two-line bracket for $d_m$ in one line.

**Q:** What does `PosDef` mean for a complex matrix? I want Hermitian, with a positive quadratic form.

**A:** That is what it means. The inequality is between complex numbers, and in the order used here $0<z$ says that $z$ is real and positive. The theorem below is the unit-vector argument and its converse. The proof rewrites the operator in diagonal form, applies Mathlib's criterion for diagonal matrices, and turns each complex inequality into a real one.

```lean
/-- The Sternheimer operator is positive definite exactly when all its diagonal entries in the
orbital basis are positive. -/
theorem posDef_iff_entries (e : n → ℝ) (occ : Finset n) (α : ℝ) (i : n) :
    (sternheimer e occ α i).PosDef ↔
      ∀ m, 0 < e m - e i + if m ∈ occ then α else 0 := by
  rw [sternheimer_eq_diagonal, Matrix.posDef_diagonal_iff]
  exact forall_congr' fun m => Complex.zero_lt_real
```

**Q:** I see no assumption that `n` is finite.

**A:** There is none up to this point, nor in the next two theorems. If `n` is infinite, the form is tested on vectors with finitely many nonzero components. That gives positivity on each such vector, but no common positive lower bound on the entries, so an infinite system whose unoccupied levels accumulate at the highest occupied one would satisfy the statement without having a gap of finite width. For finitely many levels, some occupied and some not, the strict inequalities do give a gap of finite width.

**Q:** Then the main claim. Which hypothesis is which?

**A:** `gap` says that every occupied level lies strictly below every unoccupied one. `spread` says $e_i-e_j<\alpha$ for every pair of occupied labels, which for a nonempty occupied set is the same as $\alpha>e_{\max}-e_{\min}$ over the occupied levels. Both are assumptions about the system and the chosen shift. The first is the physics of an insulator or a closed-shell molecule; the second is a condition on a numerical parameter, which the user or the code chooses.

```lean
/-- If all unoccupied levels lie above all occupied ones and `α` exceeds the spread of the
occupied levels, then `H - e i + α P` is positive definite for each occupied `i`. -/
theorem sternheimer_posDef (e : n → ℝ) (occ : Finset n) (α : ℝ)
    (gap : ∀ i ∈ occ, ∀ a ∉ occ, e i < e a)
    (spread : ∀ i ∈ occ, ∀ j ∈ occ, e i - e j < α) {i : n} (hi : i ∈ occ) :
    (sternheimer e occ α i).PosDef := by
  rw [posDef_iff_entries]
  intro m
  by_cases hm : m ∈ occ
  · -- occupied orbitals are lifted by the shift
    rw [if_pos hm]
    linarith [spread i hi m hm]
  · -- unoccupied orbitals are protected by the gap
    rw [if_neg hm]
    linarith [gap i hi m hm]
```

The proof takes an arbitrary label `m`. If it is occupied, `spread i hi m hm` supplies $e_i-e_m<\alpha$, and `linarith` rearranges it to $d_m>0$. If it is unoccupied, `gap i hi m hm` supplies $e_i<e_m$, and the same tactic finishes.

**Q:** Could a smaller shift do?

**A:** Not for all occupied orbitals at once. If $\alpha$ equals the spread, take $i$ to be the highest occupied orbital and $m$ the lowest: then $d_m=0$. For one particular $i$ the requirement can be weaker, since only $e_i-e_m<\alpha$ over occupied $m$ enters. The equivalence is stated for the whole occupied set.

```lean
/-- The conditions are sharp: `H - e i + α P` is positive definite for every occupied `i` exactly
when the unoccupied levels lie above the occupied ones and `α` exceeds every difference of
occupied levels. -/
theorem sternheimer_posDef_iff (e : n → ℝ) (occ : Finset n) (α : ℝ) :
    (∀ i ∈ occ, (sternheimer e occ α i).PosDef) ↔
      (∀ i ∈ occ, ∀ a ∉ occ, e i < e a) ∧ (∀ i ∈ occ, ∀ j ∈ occ, e i - e j < α) := by
  constructor
  · intro h
    refine ⟨fun i hi a ha => ?_, fun i hi j hj => ?_⟩
    · have h1 := (posDef_iff_entries e occ α i).1 (h i hi) a
      rw [if_neg ha] at h1
      linarith
    · have h1 := (posDef_iff_entries e occ α i).1 (h i hi) j
      rw [if_pos hj] at h1
      linarith
  · rintro ⟨gap, spread⟩ i hi
    exact sternheimer_posDef e occ α gap spread hi
```

From left to right, the proof reads off the relevant diagonal entry: at an unoccupied label `a` it gives the gap, and at an occupied label `j` it gives the spread. From right to left it is the previous theorem.

**Q:** What is the smallest system in which this says something?

**A:** One level, occupied. The operator is then the number $\alpha$, the gap condition is empty, and the spread condition with $i=j$ reads $0<\alpha$. The response is zero, since there is nowhere to go. Add one unoccupied level, with labels 1 and 2 and $e_1<e_2$, and the operator becomes $\mathrm{diag}(\alpha,\,e_2-e_1)$. Any positive shift works, and the response is $(0,\;V_{21}/(e_1-e_2))$.

**Q:** Now my first objection. Where do actual orbitals come in?

**A:** Here. From this point `n` is finite. The matrix `U` is square, so `U * Uᴴ = 1` also gives $U^\dagger U=1$, which is the orthonormality of its columns. In this theorem the Hamiltonian is `U * hamiltonian e * Uᴴ` and the projector is `U * occProj occ * Uᴴ`. Every Hermitian matrix has the first form for some choice of levels and orbitals, so the diagonal start costs no generality in finite dimension.

```lean
variable [Fintype n]

/-- Positivity in an arbitrary orthonormal basis. Let the columns of the unitary matrix `U` be the
orbitals. If the unoccupied levels lie above the occupied ones and `α` exceeds the spread of the
occupied levels, then the shifted operator `U H Uᴴ - e i + α U P Uᴴ` is positive definite for each
occupied `i`. -/
theorem sternheimer_posDef_of_orbitals (e : n → ℝ) (occ : Finset n) (α : ℝ)
    (U : Matrix n n ℂ) (hU : U * Uᴴ = 1)
    (gap : ∀ i ∈ occ, ∀ a ∉ occ, e i < e a)
    (spread : ∀ i ∈ occ, ∀ j ∈ occ, e i - e j < α) {i : n} (hi : i ∈ occ) :
    (U * hamiltonian e * Uᴴ - (e i : ℂ) • (1 : Matrix n n ℂ)
      + (α : ℂ) • (U * occProj occ * Uᴴ)).PosDef := by
  -- the operator is the diagonal one, rotated by `U`
  have key : U * hamiltonian e * Uᴴ - (e i : ℂ) • (1 : Matrix n n ℂ)
      + (α : ℂ) • (U * occProj occ * Uᴴ) = U * sternheimer e occ α i * Uᴴ := by
    simp only [sternheimer, Matrix.mul_add, Matrix.mul_sub, Matrix.add_mul, Matrix.sub_mul,
      Matrix.mul_smul, Matrix.smul_mul, Matrix.mul_one, hU]
  rw [key]
  refine (sternheimer_posDef e occ α gap spread hi).mul_mul_conjTranspose_same ?_
  intro x y hxy
  have h := congrArg (fun v => v ᵥ* Uᴴ) hxy
  simpa only [Matrix.vecMul_vecMul, hU, Matrix.vecMul_one] using h
```

The step `key` is the identity $UHU^\dagger-e_i+\alpha\,UPU^\dagger=US_iU^\dagger$, with `hU` used to turn $UU^\dagger$ into the identity. Mathlib then carries positive definiteness from $S_i$ to $US_iU^\dagger$, provided that multiplying row vectors by $U$ loses no information. The last lines show this: if two row vectors agree after multiplication by $U$, multiply both by $U^\dagger$ and they agree to begin with. This does the job of $x=U^\dagger y\neq0$ in my derivation.

**Q:** And the claim that the unshifted operator is singular?

**A:** `Pi.single i 1` is the unit vector of orbital `i`, already normalised. The theorem says that the operator with `α = 0` sends it to zero. It needs neither the gap nor the spread, and `i` may be any orbital.

```lean
/-- Without the shift (`α = 0`) the Sternheimer operator annihilates orbital `i`. -/
theorem unshifted_annihilates (e : n → ℝ) (occ : Finset n) (i : n) :
    sternheimer e occ 0 i *ᵥ Pi.single i 1 = 0 := by
  rw [sternheimer_eq_diagonal]
  ext m
  rw [Matrix.mulVec_diagonal]
  by_cases h : m = i
  · subst h
    simp
  · simp [h]
```

The proof looks at component `m` of the product. For `m = i` the entry $e_i-e_i$ vanishes; for any other `m` the unit vector does.

**Q:** That leaves the equation I would run in a code. Does the theorem say that a solution exists, or only that the formula is consistent?

**A:** It is an equivalence: `x` solves the shifted equation exactly when `x = firstOrder e occ V i`. Read from right to left, the formula is a solution; read from left to right, there is no other. As `firstOrder` doesn't contain `α`, every admissible shift gives the same vector. The matrix `V` is arbitrary and need not be Hermitian. It is also fixed: in a self-consistent calculation, where the induced potential depends on the response, the theorem describes a single linear solve with the current `V`.

```lean
/-- If the unoccupied levels lie above the occupied ones and `α` exceeds the spread of the
occupied levels, the shifted Sternheimer equation `(H - e i + α P) x = -(1 - P) V ψ_i` for an
occupied orbital `i` has the sum-over-states response as its one and only solution. -/
theorem sternheimer_solution (e : n → ℝ) (occ : Finset n) (α : ℝ)
    (gap : ∀ i ∈ occ, ∀ a ∉ occ, e i < e a)
    (spread : ∀ i ∈ occ, ∀ j ∈ occ, e i - e j < α) {i : n} (hi : i ∈ occ)
    (V : Matrix n n ℂ) (x : n → ℂ) :
    sternheimer e occ α i *ᵥ x = -((1 - occProj occ) *ᵥ (V *ᵥ Pi.single i 1)) ↔
      x = firstOrder e occ V i := by
  have hV : V *ᵥ Pi.single i 1 = fun m => V m i := by
    ext m
    simp [Matrix.mulVec, dotProduct, Pi.single_apply]
  rw [sternheimer_eq_diagonal, hV, funext_iff, funext_iff]
  refine forall_congr' fun m => ?_
  -- the right-hand side lives on the unoccupied orbitals
  have hR : (-((1 - occProj occ) *ᵥ (fun k => V k i))) m =
      if m ∈ occ then 0 else -V m i := by
    rw [Matrix.sub_mulVec, Matrix.one_mulVec]
    by_cases hm : m ∈ occ <;> simp [occProj, Matrix.mulVec_diagonal, hm]
  rw [Matrix.mulVec_diagonal, hR]
  have hp := (posDef_iff_entries e occ α i).1
    (sternheimer_posDef e occ α gap spread hi) m
  by_cases hm : m ∈ occ
  · rw [if_pos hm] at hp
    have hne : ((e m - e i + α : ℝ) : ℂ) ≠ 0 := Complex.ofReal_ne_zero.2 hp.ne'
    simp only [firstOrder, if_pos hm, mul_eq_zero, hne, false_or]
  · have hr : e i - e m ≠ 0 := (sub_neg.2 (gap i hi m hm)).ne
    have hne : (e i : ℂ) - (e m : ℂ) ≠ 0 := by exact_mod_cast hr
    simp only [firstOrder, if_neg hm]
    rw [eq_div_iff hne]
    push_cast
    constructor <;> intro h <;> linear_combination (-1 : ℂ) * h

end

end SternheimerShift
```

The first step, `hV`, says that $V\psi_i$ is column `i` of `V`. Equality of vectors is then replaced by equality of components, so that one `m` is treated at a time. The step `hR` computes the right-hand side: zero on occupied orbitals and $-V_{mi}$ on unoccupied ones.

In the occupied case, positivity of $d_m$ makes the factor in front of $x_m$ nonzero, so the product vanishes only if $x_m$ does. In the unoccupied case, the gap makes $e_i-e_m$ nonzero, so the division can be cleared. What remains is $(e_m-e_i)x_m=-V_{mi}$ against $x_m(e_i-e_m)=V_{mi}$, and `linear_combination` with the factor $-1$ turns each into the other.

**Q:** For that last theorem, nonzero entries would have been enough. Why insist on positive ones?

**A:** For uniqueness, yes, nonzero would do. Positivity matters for the solver: in density-functional perturbation theory, for a finite basis, a fixed perturbation and a gapped set of one-particle levels, it means that the conjugate-gradient method can be applied to the shifted equation from any starting vector. The standard bound on its convergence uses the ratio of the largest to the smallest $d_m$. If the starting vector has occupied components, a shift barely above the spread is legitimate but can slow their removal. Started from zero, without a preconditioner and in exact arithmetic, the iterates have no occupied components, and the shift doesn't affect them.

**Q:** Then I withdraw the objection about the basis. What I have to check for my own system is the gap and the value of $\alpha$.

**A:** Yes, and the occupied levels give you the bound on $\alpha$ directly.

```lean
#print axioms SternheimerShift.sternheimer_posDef_iff
#print axioms SternheimerShift.sternheimer_posDef_of_orbitals
#print axioms SternheimerShift.unshifted_annihilates
#print axioms SternheimerShift.sternheimer_solution
```

```
'SternheimerShift.sternheimer_posDef_iff' depends on axioms: [propext, Classical.choice, Quot.sound]
'SternheimerShift.sternheimer_posDef_of_orbitals' depends on axioms: [propext, Classical.choice, Quot.sound]
'SternheimerShift.unshifted_annihilates' depends on axioms: [propext, Classical.choice, Quot.sound]
'SternheimerShift.sternheimer_solution' depends on axioms: [propext, Classical.choice, Quot.sound]
```
